import Mathlib

/-!
# Bending waves and thermal expansion in graphite

Thermal ripples of graphite layers contribute to the in-plane thermal expansion. Each bending wave is a harmonic mode with quantum energy w = ħω at thermal energy tt = k_B·T, and its free energy is tt·ln(2 sinh(w/(2·tt))).

The elastic constants of the crystal are s11 = C₁₁, s12 = C₁₂ and s33 = C₃₃, with C₁₃ = 0. Its inverse bulk modulus is then 2/(s11 + s12) + 1/s33.

For a single layer, kap is the bending rigidity and q the wavevector. The bending term kap·q⁴ is joined either by tau·q², where tau is a constant tension, or by gs, the stiffness per area of springs to a rigid substrate. With classical modes, the areal expansion coefficient is −k_B/(4π·kap) times the integral over q of kap·q³ divided by the sum of the two terms.
-/

open Real

namespace BendingWavesAndThermalExpansionIn

/-- For a harmonic mode, the quantum energy w times the derivative of the free energy with respect to w equals (w/2)·coth(w/(2·tt)), the mean energy of the mode including its zero-point part. -/
theorem mode_energy_from_free_energy_derivative (w tt : ℝ) (hw : 0 < w) (htt : 0 < tt) :
    w * deriv (fun w ↦ tt * log (2 * sinh (w / (2 * tt)))) w = w / 2 * cosh (w / (2 * tt)) / sinh (w / (2 * tt)) := by
  have hder : HasDerivAt (fun w ↦ tt * log (2 * sinh (w / (2 * tt)))) _ w :=
    ((((hasDerivAt_id' _).div_const (2 * tt)).sinh.const_mul 2).log (by positivity)).const_mul tt
  rw [hder.deriv]
  field_simp

/-- The inverse bulk modulus of graphite with C₁₃ = 0, written as the sum 2/(C₁₁ + C₁₂) + 1/C₃₃, equals the single fraction (C₁₁ + C₁₂ + 2C₃₃)/(C₃₃(C₁₁ + C₁₂)). -/
theorem inverse_bulk_modulus_as_single_fraction (s11 s12 s33 : ℝ) (hs11 : 0 < s11) (hs12 : 0 < s12) (hs33 : 0 < s33) :
    2 / (s11 + s12) + 1 / s33 = (s11 + s12 + 2 * s33) / (s33 * (s11 + s12)) := by
  field_simp
  ring

/-- For a layer under constant tension, the derivative of ½·ln(1 + kap·q²/tau) with respect to the wavevector q is the integrand kap·q³/(kap·q⁴ + tau·q²) of the thermal expansion. -/
theorem deriv_log_eq_integrand_under_tension (kap q tau : ℝ) (hkap : 0 < kap) (hq : 0 < q) (htau : 0 < tau) :
    deriv (fun q ↦ log (1 + kap * q ^ 2 / tau) / 2) q = kap * q ^ 3 / (kap * q ^ 4 + tau * q ^ 2) := by
  have hder : HasDerivAt (fun q ↦ log (1 + kap * q ^ 2 / tau) / 2) _ q :=
    ((((((hasDerivAt_id' _).fun_pow 2).const_mul kap).div_const tau).const_add 1).log (by positivity)).div_const 2
  rw [hder.deriv]
  field_simp
  ring

/-- For a layer joined by springs to a rigid substrate, the derivative of ¼·ln(1 + kap·q⁴/gs) with respect to the wavevector q is the integrand kap·q³/(kap·q⁴ + gs) of the thermal expansion. -/
theorem deriv_log_eq_integrand_on_substrate (kap q gs : ℝ) (hkap : 0 < kap) (hq : 0 < q) (hgs : 0 < gs) :
    deriv (fun q ↦ log (1 + kap * q ^ 4 / gs) / 4) q = kap * q ^ 3 / (kap * q ^ 4 + gs) := by
  have hder : HasDerivAt (fun q ↦ log (1 + kap * q ^ 4 / gs) / 4) _ q :=
    ((((((hasDerivAt_id' _).fun_pow 4).const_mul kap).div_const gs).const_add 1).log (by positivity)).div_const 4
  rw [hder.deriv]
  field_simp
  ring

end BendingWavesAndThermalExpansionIn
